# Peskun ordering: of two finite reversible chains with the same stationary weights, the one with larger off-diagonal transition probabilities has no larger asymptotic variance

A: Two Monte Carlo chains sample the same distribution on a finite set of states, and both obey detailed balance. Chain 1 jumps between any two different states with at least the probability of chain 2. Then the time average of an observable $f$ has no larger asymptotic variance under chain 1, provided that $(I-P_1)g_1=f=(I-P_2)g_2$ has solutions $g_1,g_2$. Here $P_1,P_2$ are the transition matrices.

Q: Where would I meet such a pair?

A: In finite-state sampling with a symmetric proposal, for example. With $r$ the ratio of the new to the old Boltzmann weight, Metropolis accepts with probability $\min(1,r)$, which is at least the heat-bath value $r/(1+r)$. The comparison is per step, not per unit of computer time.

Q: What represents the equilibrium distribution in Lean?

A: Nonnegative weights $\pi_i$, with the product $\langle u,v\rangle=\sum_i\pi_iu_iv_i$, called `corr`. Despite the name, it subtracts no means and is not a normalised correlation coefficient.

```lean
import Mathlib

open Finset Filter
open scoped Matrix Topology

namespace PeskunOrdering

variable {ι : Type*} [Fintype ι]

/-- The sum of `u i * v i` over all states with weights `π i`. -/
def corr (π u v : ι → ℝ) : ℝ := ∑ i, π i * u i * v i
```

A: `IsReversible` says that $P$ has nonnegative entries, rows summing to one, and $\pi_iP_{ij}=\pi_jP_{ji}$. The row index is the present state, so `P *ᵥ v` is the expected value of $v$ after one step.

```lean
/-- `P` is a row-stochastic matrix in detailed balance with the weights `π`. -/
structure IsReversible (π : ι → ℝ) (P : Matrix ι ι ℝ) : Prop where
  nonneg : ∀ i j, 0 ≤ P i j
  row_sum : ∀ i, ∑ j, P i j = 1
  balance : ∀ i j, π i * P i j = π j * P j i
```

Q: The weights needn't sum to one?

A: No. If $Z=\sum_i\pi_i>0$, divide every `corr` by $Z$ to get the equilibrium average; the ordering is unaffected.

Q: What does detailed balance buy?

A: Symmetry of $P$:
$$\langle u,Pv\rangle=\sum_{i,j}\pi_iP_{ij}u_iv_j=\sum_{i,j}\pi_jP_{ji}u_iv_j=\langle Pu,v\rangle.$$
The first two lemmas below give linearity for differences; the third exchanges the sums and applies `balance` term by term.

```lean
/-- The weighted product is additive in its first argument, here for a difference. -/
theorem corr_sub_left (π u v w : ι → ℝ) :
    corr π (u - v) w = corr π u w - corr π v w := by
  simp only [corr, ← Finset.sum_sub_distrib, Pi.sub_apply]
  exact Finset.sum_congr rfl fun i _ => by ring

/-- The weighted product is additive in its second argument, here for a difference. -/
theorem corr_sub_right (π u v w : ι → ℝ) :
    corr π u (v - w) = corr π u v - corr π u w := by
  simp only [corr, ← Finset.sum_sub_distrib, Pi.sub_apply]
  exact Finset.sum_congr rfl fun i _ => by ring

/-- Detailed balance makes the transition matrix symmetric in the weighted product. -/
theorem corr_mulVec {π : ι → ℝ} {P : Matrix ι ι ℝ} (h : IsReversible π P) (u v : ι → ℝ) :
    corr π u (P *ᵥ v) = corr π (P *ᵥ u) v := by
  simp only [corr, Matrix.mulVec, dotProduct, Finset.mul_sum, Finset.sum_mul]
  rw [Finset.sum_comm]
  refine Finset.sum_congr rfl fun x _ => Finset.sum_congr rfl fun y _ => ?_
  linear_combination u y * v x * h.balance y x
```

Q: How do larger jump probabilities enter?

A: Through the difference of equilibrium flows, $A_{ij}=\pi_i\big((P_1)_{ij}-(P_2)_{ij}\big)$. It is symmetric, its rows and columns sum to zero, and its off-diagonal entries are nonnegative. Expanding the square gives
$$0\le\sum_{i,j}A_{ij}(u_i-u_j)^2=0+0-2\sum_{i,j}A_{ij}u_iu_j.$$
The last sum is $\langle u,P_1u\rangle-\langle u,P_2u\rangle$, so $\langle u,P_1u\rangle\le\langle u,P_2u\rangle$ for every $u$. In the proof, `key` is the inequality, `ex` the expansion, `e1` and `e2` the two zeros, and `e3` the identification of the last sum.

```lean
/-- Of two reversible chains with the same nonnegative weights, the one with the larger off-diagonal
entries has no larger lag-one product `corr π u (P *ᵥ u)`, for every `u`. -/
theorem lag_one_le {π : ι → ℝ} {P₁ P₂ : Matrix ι ι ℝ} (hπ : ∀ i, 0 ≤ π i)
    (h₁ : IsReversible π P₁) (h₂ : IsReversible π P₂)
    (hdom : ∀ i j, i ≠ j → P₂ i j ≤ P₁ i j) (u : ι → ℝ) :
    corr π u (P₁ *ᵥ u) ≤ corr π u (P₂ *ᵥ u) := by
  -- the difference of the two equilibrium flows: symmetric, with vanishing row sums
  obtain ⟨A, hA⟩ : ∃ A : ι → ι → ℝ, ∀ i j, A i j = π i * (P₁ i j - P₂ i j) :=
    ⟨_, fun _ _ => rfl⟩
  have hs : ∀ i j, A i j = A j i := fun i j => by
    rw [hA, hA]
    linear_combination h₁.balance i j - h₂.balance i j
  have hrow : ∀ i, ∑ j, A i j = 0 := fun i => by
    simp only [hA]
    rw [← Finset.mul_sum, Finset.sum_sub_distrib, h₁.row_sum, h₂.row_sum, sub_self, mul_zero]
  have hcol : ∀ j, ∑ i, A i j = 0 := fun j =>
    (Finset.sum_congr rfl fun i _ => hs i j).trans (hrow j)
  have e1 : ∑ i, ∑ j, A i j * u i ^ 2 = 0 :=
    Finset.sum_eq_zero fun i _ => by rw [← Finset.sum_mul, hrow, zero_mul]
  have e2 : ∑ i, ∑ j, A i j * u j ^ 2 = 0 := by
    rw [Finset.sum_comm]
    exact Finset.sum_eq_zero fun j _ => by rw [← Finset.sum_mul, hcol, zero_mul]
  have e3 : corr π u (P₁ *ᵥ u) - corr π u (P₂ *ᵥ u) = ∑ i, ∑ j, A i j * (u i * u j) := by
    simp only [corr, Matrix.mulVec, dotProduct, Finset.mul_sum, ← Finset.sum_sub_distrib]
    refine Finset.sum_congr rfl fun i _ => Finset.sum_congr rfl fun j _ => ?_
    rw [hA]
    ring
  have key : 0 ≤ ∑ i, ∑ j, A i j * (u i - u j) ^ 2 := by
    refine Finset.sum_nonneg fun i _ => Finset.sum_nonneg fun j _ => ?_
    by_cases hij : i = j
    · subst hij
      simp
    · rw [hA]
      exact mul_nonneg (mul_nonneg (hπ i) (sub_nonneg.2 (hdom i j hij))) (sq_nonneg _)
  have ex : ∑ i, ∑ j, A i j * (u i - u j) ^ 2 = ∑ i, ∑ j, A i j * u i ^ 2
      + ∑ i, ∑ j, A i j * u j ^ 2 - 2 * ∑ i, ∑ j, A i j * (u i * u j) := by
    simp only [Finset.mul_sum, ← Finset.sum_add_distrib, ← Finset.sum_sub_distrib]
    exact Finset.sum_congr rfl fun i _ => Finset.sum_congr rfl fun j _ => by ring
  linarith
```

Q: That concerns one time step. The variance involves all of them.

A: The solutions $g_1,g_2$ carry the rest. Comparing $P_2$ with the identity, the chain that never moves, gives $\langle d,(I-P_2)d\rangle\ge0$. Take $d=g_2-g_1$ and use symmetry, $\langle g_2,(I-P_2)g_1\rangle=\langle f,g_1\rangle$:
$$0\le\langle f,g_2\rangle-2\langle f,g_1\rangle+\langle g_1,(I-P_2)g_1\rangle.$$
The one-step comparison at $u=g_1$ bounds the last term by $\langle g_1,(I-P_1)g_1\rangle=\langle f,g_1\rangle$. Hence $\langle f,g_1\rangle\le\langle f,g_2\rangle$. In Lean, `a`, `b` and `s` are the identity comparison, the comparison at $g_1$ and the symmetry; `linarith` adds them up.

```lean
variable [DecidableEq ι]

/-- Peskun ordering for the Poisson equation: if `(I - P₁) g₁ = f = (I - P₂) g₂` for two
reversible chains with the same nonnegative weights, and `P₁` has the larger off-diagonal
entries, then the weighted product of `f` with `g₁` is at most that with `g₂`. -/
theorem peskun_poisson {π f g₁ g₂ : ι → ℝ} {P₁ P₂ : Matrix ι ι ℝ} (hπ : ∀ i, 0 ≤ π i)
    (h₁ : IsReversible π P₁) (h₂ : IsReversible π P₂)
    (hdom : ∀ i j, i ≠ j → P₂ i j ≤ P₁ i j)
    (hg₁ : g₁ - P₁ *ᵥ g₁ = f) (hg₂ : g₂ - P₂ *ᵥ g₂ = f) :
    corr π f g₁ ≤ corr π f g₂ := by
  have comm : ∀ u v, corr π u v = corr π v u := fun u v =>
    Finset.sum_congr rfl fun i _ => by ring
  -- the chain that never moves is reversible and is dominated by every other chain
  have hone : IsReversible π (1 : Matrix ι ι ℝ) := by
    refine ⟨fun i j => ?_, fun i => by simp [Matrix.one_apply], fun i j => ?_⟩
    · by_cases h : i = j <;> simp [Matrix.one_apply, h]
    · by_cases h : i = j
      · subst h
        rfl
      · rw [Matrix.one_apply_ne h, Matrix.one_apply_ne (Ne.symm h), mul_zero, mul_zero]
  have a := lag_one_le hπ h₂ hone
    (fun i j hij => by rw [Matrix.one_apply_ne hij]; exact h₂.nonneg i j) (g₂ - g₁)
  have b := lag_one_le hπ h₁ h₂ hdom g₁
  have s := corr_mulVec h₂ g₂ g₁
  have e₁ : P₁ *ᵥ g₁ = g₁ - f := by rw [← hg₁, sub_sub_cancel]
  have e₂ : P₂ *ᵥ g₂ = g₂ - f := by rw [← hg₂, sub_sub_cancel]
  simp only [Matrix.mulVec_sub, Matrix.one_mulVec, e₁, e₂, corr_sub_left,
    corr_sub_right] at a b s
  linarith [comm f g₁, comm f g₂, comm g₁ g₂]
```

Q: You assume that $g_1$ and $g_2$ exist. Is that physically harmless?

A: It restricts $f$. Summing $f=(I-P)g$ with the weights gives $\sum_i\pi_if_i=0$, so you must subtract the equilibrium mean from your observable first. If every state can be reached from every other, each such $f$ has a solution. Otherwise there may be no solution: $f$ can have a nonzero equilibrium average within a group of states that the chain never leaves.

Q: And is the variance defined by a convenient formula in $g$?

A: No, by the double sum over times $s,t=0,\dots,N-1$:
$$V_N=\frac1N\sum_{s,t}\langle f,P^{|s-t|}f\rangle.$$
Lean writes $|s-t|$ as `max s t - min s t`. The step left to you is to identify your run with a stationary Markov chain $X_0,X_1,\dots$ with matrix $P$, each $X_t$ being distributed according to the normalised weights $\pi$. Then $\langle f,P^{|s-t|}f\rangle$ is the expectation of $f(X_s)f(X_t)$, and $V_N$ is $N$ times the variance of the average.

```lean
/-- If `π` is a stationary probability distribution of the transition matrix `P` and `f` has zero
mean under `π`, this is `N` times the variance of the average of `f` over `N ≥ 1` successive states
of the chain started from `π`. -/
noncomputable def scaledVariance (π : ι → ℝ) (P : Matrix ι ι ℝ) (f : ι → ℝ) (N : ℕ) : ℝ :=
  (∑ s ∈ range N, ∑ t ∈ range N, corr π f (P ^ (max s t - min s t) *ᵥ f)) / N
```

Q: How does $g$ get into that sum?

A: Put $a_k=\langle g,P^kg\rangle$. By symmetry, $c_k=\langle f,P^kf\rangle=a_k-2a_{k+1}+a_{k+2}$. Going from $N$ to $N+1$ steps adds a row, a column and a diagonal term:
$$c_0+2\sum_{k=1}^{N}c_k=a_0-a_2-2a_{N+1}+2a_{N+2},$$
since the sum telescopes to $a_1-a_2-a_{N+1}+a_{N+2}$. Adding these increments from zero gives
$$NV_N=N(a_0-a_2)-2a_1+2a_{N+1}.$$
`sum_lag` does this by induction, with `tail` as the telescoping sum.

```lean
/-- If a correlation function `c` is the second difference of a sequence `a`, its double sum
over `N` time steps has a closed form. -/
theorem sum_lag (a c : ℕ → ℝ) (hc : ∀ k, c k = a k - 2 * a (k + 1) + a (k + 2)) (N : ℕ) :
    ∑ s ∈ range N, ∑ t ∈ range N, c (max s t - min s t)
      = N * (a 0 - a 2) - 2 * a 1 + 2 * a (N + 1) := by
  have tail : ∀ M : ℕ, ∑ t ∈ range M, c (M - t) = a 1 - a 2 - a (M + 1) + a (M + 2) := by
    intro M
    induction M with
    | zero =>
      simp only [Finset.range_zero, Finset.sum_empty, Nat.zero_add]
      ring
    | succ M ih =>
      rw [Finset.sum_range_succ']
      simp only [Nat.add_sub_add_right, Nat.sub_zero]
      rw [ih, hc]
      ring
  have h0 : c 0 = a 0 - 2 * a 1 + a 2 := hc 0
  induction N with
  | zero => simp
  | succ N ih =>
    -- a new time step adds one row, one column and one diagonal term
    have r1 : ∑ s ∈ range N, ∑ t ∈ range (N + 1), c (max s t - min s t)
        = ∑ s ∈ range N, ∑ t ∈ range N, c (max s t - min s t)
          + ∑ s ∈ range N, c (N - s) := by
      rw [← Finset.sum_add_distrib]
      refine Finset.sum_congr rfl fun s hs => ?_
      have hs' : s ≤ N := (Finset.mem_range.1 hs).le
      rw [Finset.sum_range_succ, max_eq_right hs', min_eq_left hs']
    have r2 : ∑ t ∈ range (N + 1), c (max N t - min N t)
        = ∑ t ∈ range N, c (N - t) + c 0 := by
      rw [Finset.sum_range_succ, max_self, min_self, Nat.sub_self]
      congr 1
      refine Finset.sum_congr rfl fun t ht => ?_
      have ht' : t ≤ N := (Finset.mem_range.1 ht).le
      rw [max_eq_left ht', min_eq_right ht']
    rw [Finset.sum_range_succ, r1, r2, ih, tail, h0]
    push_cast
    ring
```

A: Since $\langle f,g\rangle=a_0-a_1$ and $\langle f,f\rangle=a_0-2a_1+a_2$, the coefficient $a_0-a_2$ equals $2\langle f,g\rangle-\langle f,f\rangle$. `sum_corr` makes this substitution.

```lean
/-- For a reversible chain and `f = (I - P) g`, the summed correlations over `N` steps are a
constant multiple of `N` plus an explicit remainder. -/
theorem sum_corr {π f g : ι → ℝ} {P : Matrix ι ι ℝ} (h : IsReversible π P)
    (hg : g - P *ᵥ g = f) (N : ℕ) :
    ∑ s ∈ range N, ∑ t ∈ range N, corr π f (P ^ (max s t - min s t) *ᵥ f)
      = N * (2 * corr π f g - corr π f f)
        - 2 * corr π g (P *ᵥ g) + 2 * corr π g (P ^ (N + 1) *ᵥ g) := by
  subst hg
  have hp : ∀ k, P ^ k *ᵥ (P *ᵥ g) = P ^ (k + 1) *ᵥ g := fun k => by
    rw [Matrix.mulVec_mulVec, ← pow_succ]
  have hp' : ∀ k, P *ᵥ (P ^ k *ᵥ g) = P ^ (k + 1) *ᵥ g := fun k => by
    rw [Matrix.mulVec_mulVec, ← pow_succ']
  have hc : ∀ k, corr π (g - P *ᵥ g) (P ^ k *ᵥ (g - P *ᵥ g)) = corr π g (P ^ k *ᵥ g)
      - 2 * corr π g (P ^ (k + 1) *ᵥ g) + corr π g (P ^ (k + 2) *ᵥ g) := fun k => by
    rw [Matrix.mulVec_sub, hp, corr_sub_left, corr_sub_right, corr_sub_right,
      ← corr_mulVec h, ← corr_mulVec h, hp', hp']
    ring
  have key := sum_lag (fun k => corr π g (P ^ k *ᵥ g))
    (fun k => corr π (g - P *ᵥ g) (P ^ k *ᵥ (g - P *ᵥ g))) hc N
  have h0 := hc 0
  have h1 : corr π (g - P *ᵥ g) g = corr π g g - corr π g (P *ᵥ g) := by
    rw [corr_sub_left, corr_mulVec h]
  simp only [pow_zero, Matrix.one_mulVec, pow_one, Nat.zero_add] at key h0
  linear_combination key + (N : ℝ) * (h0 - 2 * h1)
```

Q: Does the remainder vanish even for a periodic chain, whose correlations need not decay?

A: Yes, because it only has to stay bounded. Averaging with a stochastic matrix gives $|(P^kg)_i|\le\sum_j|g_j|$ by induction (`hC`), so $|a_k|\le K$ for some $K$ independent of $k$. The remainder in $V_N$ is at most $4K/N$, and
$$V_N\to2\langle f,g\rangle-\langle f,f\rangle.$$

```lean
/-- For a reversible chain with nonnegative weights and `f = (I - P) g`, the scaled variance
converges to twice the weighted product of `f` and `g` minus that of `f` with itself. -/
theorem tendsto_scaledVariance {π f g : ι → ℝ} {P : Matrix ι ι ℝ} (hπ : ∀ i, 0 ≤ π i)
    (h : IsReversible π P) (hg : g - P *ᵥ g = f) :
    Tendsto (scaledVariance π P f) atTop (𝓝 (2 * corr π f g - corr π f f)) := by
  -- averaging with a stochastic matrix never exceeds a bound on the observable
  have hC : ∀ k i, |(P ^ k *ᵥ g) i| ≤ ∑ j, |g j| := by
    intro k
    induction k with
    | zero =>
      intro i
      rw [pow_zero, Matrix.one_mulVec]
      exact Finset.single_le_sum (f := fun j => |g j|) (fun j _ => abs_nonneg _)
        (Finset.mem_univ i)
    | succ k ih =>
      intro i
      rw [pow_succ', ← Matrix.mulVec_mulVec]
      calc |∑ j, P i j * (P ^ k *ᵥ g) j| ≤ ∑ j, |P i j * (P ^ k *ᵥ g) j| :=
            Finset.abs_sum_le_sum_abs _ _
        _ ≤ ∑ j, P i j * ∑ l, |g l| := Finset.sum_le_sum fun j _ => by
            rw [abs_mul, abs_of_nonneg (h.nonneg i j)]
            exact mul_le_mul_of_nonneg_left (ih j) (h.nonneg i j)
        _ = ∑ l, |g l| := by rw [← Finset.sum_mul, h.row_sum, one_mul]
  obtain ⟨K, hK⟩ : ∃ K : ℝ, ∀ k, |corr π g (P ^ k *ᵥ g)| ≤ K := by
    refine ⟨∑ i, π i * |g i| * ∑ j, |g j|, fun k => ?_⟩
    refine (Finset.abs_sum_le_sum_abs _ _).trans (Finset.sum_le_sum fun i _ => ?_)
    rw [abs_mul, abs_mul, abs_of_nonneg (hπ i)]
    exact mul_le_mul_of_nonneg_left (hC k i) (mul_nonneg (hπ i) (abs_nonneg _))
  have hK1 := hK 1
  rw [pow_one] at hK1
  -- the bounded remainder disappears after division by the number of steps
  have lim : Tendsto (fun N : ℕ => (2 * corr π g (P ^ (N + 1) *ᵥ g)
      - 2 * corr π g (P *ᵥ g)) / (N : ℝ)) atTop (𝓝 0) := by
    refine squeeze_zero_norm (fun N => ?_) (tendsto_const_div_atTop_nhds_zero_nat (4 * K))
    rw [Real.norm_eq_abs, abs_div, Nat.abs_cast]
    refine div_le_div_of_nonneg_right ?_ (Nat.cast_nonneg N)
    have p := abs_le.1 (hK (N + 1))
    have q := abs_le.1 hK1
    exact abs_le.2 ⟨by linarith [p.1, q.2], by linarith [p.2, q.1]⟩
  have lim' := lim.const_add (2 * corr π f g - corr π f f)
  rw [add_zero] at lim'
  refine lim'.congr' ?_
  filter_upwards [eventually_gt_atTop 0] with N hN
  have hN' : (N : ℝ) ≠ 0 := Nat.cast_ne_zero.2 hN.ne'
  rw [scaledVariance, sum_corr h hg, eq_div_iff hN', add_mul, div_mul_cancel₀ _ hN']
  ring
```

A: The term $\langle f,f\rangle$ is the same for both chains, so the ordering of $\langle f,g_1\rangle$ and $\langle f,g_2\rangle$ passes to the limits. The main theorem states that both limits exist and that $v_1\le v_2$.

```lean
/-- Peskun ordering: for two reversible chains with the same nonnegative weights and an
observable `f` whose Poisson equation is solvable for both, the scaled variances converge, and
the chain with the larger off-diagonal entries has no larger limit. -/
theorem peskun_variance {π f g₁ g₂ : ι → ℝ} {P₁ P₂ : Matrix ι ι ℝ} (hπ : ∀ i, 0 ≤ π i)
    (h₁ : IsReversible π P₁) (h₂ : IsReversible π P₂)
    (hdom : ∀ i j, i ≠ j → P₂ i j ≤ P₁ i j)
    (hg₁ : g₁ - P₁ *ᵥ g₁ = f) (hg₂ : g₂ - P₂ *ᵥ g₂ = f) :
    ∃ v₁ v₂ : ℝ, Tendsto (scaledVariance π P₁ f) atTop (𝓝 v₁) ∧
      Tendsto (scaledVariance π P₂ f) atTop (𝓝 v₂) ∧ v₁ ≤ v₂ :=
  ⟨_, _, tendsto_scaledVariance hπ h₁ hg₁, tendsto_scaledVariance hπ h₂ hg₂, by
    linarith [peskun_poisson hπ h₁ h₂ hdom hg₁ hg₂]⟩
```

Q: Show me numbers.

A: Take two states with $\pi=(\tfrac12,\tfrac12)$ and $f=(1,-1)$. Chain 1 always jumps, so $P_1f=-f$, $g_1=f/2$ and $\langle f,g_1\rangle=\tfrac12$. Chain 2 redraws its state at random, so $P_2f=0$, $g_2=f$ and $\langle f,g_2\rangle=1$. With $\langle f,f\rangle=1$, the limiting variances are $0$ and $1$. The zero makes sense: alternating signs cancel in pairs. The weights are plainly nonnegative; the last theorem checks the other hypotheses and the strict inequality $\tfrac12<1$ by evaluating the entries.

```lean
/-- Two equally weighted states: the chain that always jumps and the chain that redraws its state at
random are reversible, the first has the larger off-diagonal entries, and both Poisson equations are
solved for `f = (1, -1)`. The weighted product of `f` with the solution is strictly smaller for the
first chain. -/
theorem peskun_witness :
    IsReversible (fun _ : Fin 2 => (1 / 2 : ℝ)) !![0, 1; 1, 0] ∧
    IsReversible (fun _ : Fin 2 => (1 / 2 : ℝ)) !![1 / 2, 1 / 2; 1 / 2, 1 / 2] ∧
    (∀ i j : Fin 2, i ≠ j → (!![1 / 2, 1 / 2; 1 / 2, 1 / 2] : Matrix (Fin 2) (Fin 2) ℝ) i j
      ≤ (!![0, 1; 1, 0] : Matrix (Fin 2) (Fin 2) ℝ) i j) ∧
    (![1 / 2, -1 / 2] - !![0, 1; 1, 0] *ᵥ ![1 / 2, -1 / 2] : Fin 2 → ℝ) = ![1, -1] ∧
    (![1, -1] - !![1 / 2, 1 / 2; 1 / 2, 1 / 2] *ᵥ ![1, -1] : Fin 2 → ℝ) = ![1, -1] ∧
    corr (fun _ : Fin 2 => (1 / 2 : ℝ)) ![1, -1] ![1 / 2, -1 / 2]
      < corr (fun _ : Fin 2 => (1 / 2 : ℝ)) ![1, -1] ![1, -1] := by
  refine ⟨⟨?_, ?_, ?_⟩, ⟨?_, ?_, ?_⟩, ?_, ?_, ?_, ?_⟩
  · norm_num [Fin.forall_fin_two]
  · norm_num [Fin.forall_fin_two, Fin.sum_univ_two]
  · norm_num [Fin.forall_fin_two]
  · norm_num [Fin.forall_fin_two]
  · norm_num [Fin.forall_fin_two, Fin.sum_univ_two]
  · norm_num [Fin.forall_fin_two]
  · norm_num [Fin.forall_fin_two]
  · ext i
    fin_cases i <;> norm_num [Matrix.mulVec, dotProduct, Fin.sum_univ_two]
  · ext i
    fin_cases i <;> norm_num [Matrix.mulVec, dotProduct, Fin.sum_univ_two]
  · norm_num [corr, Fin.sum_univ_two]

end PeskunOrdering
```

```lean
#print axioms PeskunOrdering.peskun_variance
```

```
'PeskunOrdering.peskun_variance' depends on axioms: [propext, Classical.choice, Quot.sound]
```

Q: Does the one-step comparison say anything about relaxation?

A: For positive weights, combining it with the min–max principle for eigenvalues gives a neighbouring result, argued here only in words: with eigenvalues listed in decreasing order, each one of $P_1$ is at most the corresponding one of $P_2$. This doesn't mean faster convergence to equilibrium in general. In the example, the second eigenvalue is $-1$ for chain 1 and $0$ for chain 2, and the chain that always jumps never forgets its starting state.
